import Mathlib

/-!
# Surface values of the first-order s½ and p½ Dirac waves of a uniformly charged nucleus

An electron moves inside a uniformly charged spherical nucleus of charge Ze and radius r₀, with its binding energy and screening neglected. Let x = r/r₀. In the theorems, u = (Zα)² and w = Zr₀/a₀, where α is the fine-structure constant and a₀ the Bohr radius.

The upper radial Dirac component of the s½ wave is xf. The upper and lower radial components of the p½ wave are xk and Zαxh. The regular solutions start from f(0) = h(0) = 1 and k(0) = 0. Their expansions to first order in u and w are taken as given:

f = 1 − u·b(x) − w(x²/2 − x⁴/20),
h = 1 − u·b(x) − w(x²/2 − x⁴/12),
k = u(x/2 − x³/10) + 2wx/3,

with b(x) = 3x²/8 − x⁴/10 + x⁶/120. The theorems evaluate these polynomials at the surface x = 1, where the interior and exterior waves are matched.
-/

open Real

namespace SurfaceValuesOfTheFirstOrder

/-- At the nuclear surface x = 1, the first-order expression for f, the factor in the upper s½ component, equals 1 − 17u/60 − 9w/20. -/
theorem s_half_upper_first_order_surface_value (u w : ℝ) (hu : 0 < u) (hw : 0 < w) :
    1 - u * (3 * 1 ^ 2 / 8 - 1 ^ 4 / 10 + 1 ^ 6 / 120) - w * (1 ^ 2 / 2 - 1 ^ 4 / 20) = 1 - 17 * u / 60 - 9 * w / 20 := by
  ring

/-- At the nuclear surface x = 1, the first-order expression for h, the factor in the lower p½ component, equals 1 − 17u/60 − 5w/12. -/
theorem p_half_lower_first_order_surface_value (u w : ℝ) (hu : 0 < u) (hw : 0 < w) :
    1 - u * (3 * 1 ^ 2 / 8 - 1 ^ 4 / 10 + 1 ^ 6 / 120) - w * (1 ^ 2 / 2 - 1 ^ 4 / 12) = 1 - 17 * u / 60 - 5 * w / 12 := by
  ring

/-- At the nuclear surface x = 1, the first-order expression for k, the factor in the upper p½ component, equals 2u/5 + 2w/3. -/
theorem p_half_upper_first_order_surface_value (u w : ℝ) (hu : 0 < u) (hw : 0 < w) :
    u * (1 / 2 - 1 ^ 3 / 10) + 2 * w * 1 / 3 = 2 * u / 5 + 2 * w / 3 := by
  ring

end SurfaceValuesOfTheFirstOrder
